import Mathlib

/-!
# Switching currents in two-level, film and three-level models of polarization reversal

A ferroelectric switches after a voltage step at time t = 0. The switched fraction is f, the current is Q·df/dt with Q the total switched charge, and the switching rate is k = d(−ln(1−f))/dt.

In the two-level model, a site flips at the rate k = cc·t, with constant cc > 0; its current peaks at t = 1/√cc.

In the film model, cylindrical domains grow at constant speed and nucleate randomly at a rate proportional to time raised to the exponent rr; −ln(1−f) is then proportional to ∫₀ᵗ s^rr·(t−s)² ds, with s the nucleation time.

In the three-level model, a site starts in the first level and passes the levels in sequence, each step having the same constant rate kap > 0. The polarization flips in the second step, and the current peaks at t = 1/kap.
-/

open Real

namespace SwitchingCurrentsInTwoLevelFilm

/-- In the two-level model, the switched fraction f = 1 − exp(−cc·t²/2) has the slope √cc·exp(−1/2) at t = 1/√cc. -/
theorem linear_rate_switched_fraction_slope_at_peak_time (cc : ℝ) (hcc : 0 < cc) :
    deriv (fun t ↦ 1 - exp ((-cc) * t ^ 2 / 2)) (1 / √cc) = √cc * exp ((-1) / 2) := by
  have hder : HasDerivAt (fun t ↦ 1 - exp ((-cc) * t ^ 2 / 2)) _ (1 / √cc) :=
    ((((hasDerivAt_id' _).fun_pow 2).const_mul (-cc)).div_const 2).exp.const_sub 1
  rw [hder.deriv]
  grind

/-- For rr > 0, the coefficients 1/(rr + 1), −2/(rr + 2) and 1/(rr + 3), which come from expanding the square in the film model's nucleation integral, add up to 2/[(rr + 1)(rr + 2)(rr + 3)]. -/
theorem nucleation_integral_coefficient_sum (rr : ℝ) (hrr : 0 < rr) :
    1 / (rr + 1) - 2 / (rr + 2) + 1 / (rr + 3) = 2 / ((rr + 1) * (rr + 2) * (rr + 3)) := by
  field_simp
  ring

/-- For t > 0, the time derivative of the middle level's probability kap·t·exp(−kap·t) equals the inflow kap·exp(−kap·t) from the first level minus the outflow kap²·t·exp(−kap·t) to the third. -/
theorem three_level_middle_probability_obeys_rate_equation (t kap : ℝ) (ht : 0 < t) (hkap : 0 < kap) :
    deriv (fun t ↦ kap * t * exp ((-kap) * t)) t = kap * exp ((-kap) * t) - kap ^ 2 * t * exp ((-kap) * t) := by
  have hder : HasDerivAt (fun t ↦ kap * t * exp ((-kap) * t)) _ t :=
    ((hasDerivAt_id' _).const_mul kap).fun_mul ((hasDerivAt_id' _).const_mul (-kap)).exp
  rw [hder.deriv]
  ring

/-- For t > 0, the three-level switched fraction f = 1 − (1 + kap·t)·exp(−kap·t) has the time derivative kap²·t·exp(−kap·t), which is the current divided by Q. -/
theorem three_level_switched_fraction_slope (t kap : ℝ) (ht : 0 < t) (hkap : 0 < kap) :
    deriv (fun t ↦ 1 - (1 + kap * t) * exp ((-kap) * t)) t = kap ^ 2 * t * exp ((-kap) * t) := by
  have hder : HasDerivAt (fun t ↦ 1 - (1 + kap * t) * exp ((-kap) * t)) _ t :=
    ((((hasDerivAt_id' _).const_mul kap).const_add 1).fun_mul ((hasDerivAt_id' _).const_mul (-kap)).exp).const_sub 1
  rw [hder.deriv]
  ring

/-- For t > 0, the three-level switching rate, the time derivative of −ln[(1 + kap·t)·exp(−kap·t)], equals kap²·t/(1 + kap·t). -/
theorem three_level_switching_rate (t kap : ℝ) (ht : 0 < t) (hkap : 0 < kap) :
    deriv (fun t ↦ -log ((1 + kap * t) * exp ((-kap) * t))) t = kap ^ 2 * t / (1 + kap * t) := by
  have hder : HasDerivAt (fun t ↦ -log ((1 + kap * t) * exp ((-kap) * t))) _ t :=
    (((((hasDerivAt_id' _).const_mul kap).const_add 1).fun_mul ((hasDerivAt_id' _).const_mul (-kap)).exp).log (by positivity)).fun_neg
  rw [hder.deriv]
  field_simp
  ring

/-- For the three-level switching rate k = kap²·t/(1 + kap·t), the logarithmic slope t·d(ln k)/dt equals 1/2 at t = 1/kap. -/
theorem three_level_rate_log_slope_at_peak_time_eq_half (kap : ℝ) (hkap : 0 < kap) :
    1 / kap * deriv (fun t ↦ log (kap ^ 2 * t / (1 + kap * t))) (1 / kap) = 1 / 2 := by
  have hder : HasDerivAt (fun t ↦ log (kap ^ 2 * t / (1 + kap * t))) _ (1 / kap) :=
    (((hasDerivAt_id' _).const_mul (kap ^ 2)).fun_div (((hasDerivAt_id' _).const_mul kap).const_add 1) (by positivity)).log (by positivity)
  rw [hder.deriv]
  field_simp
  ring

/-- In the three-level model, the product t·df/dt at t = 1/kap equals (1/2)·2·exp(−1), that is 1/e, for every kap > 0. -/
theorem three_level_time_times_slope_at_peak_time (kap : ℝ) (hkap : 0 < kap) :
    1 / kap * deriv (fun t ↦ 1 - (1 + kap * t) * exp ((-kap) * t)) (1 / kap) = 1 / 2 * 2 * exp (-1) := by
  have hder : HasDerivAt (fun t ↦ 1 - (1 + kap * t) * exp ((-kap) * t)) _ (1 / kap) :=
    ((((hasDerivAt_id' _).const_mul kap).const_add 1).fun_mul ((hasDerivAt_id' _).const_mul (-kap)).exp).const_sub 1
  rw [hder.deriv]
  field_simp
  ring

end SwitchingCurrentsInTwoLevelFilm
